import Mathlib

/-!
# Heat conduction and the Lorenz number of an electron gas

Independent electrons with an energy-independent collision time tau carry charge and heat in a metal or a classical electron gas. The Lorenz number is κ/(σT), with thermal conductivity κ, electrical conductivity σ and absolute temperature T. The premises are the kinetic formula κ = (1/3)·(heat capacity per volume)·(mean-square speed)·tau, with the squared Fermi speed in the degenerate case, and the Drude formula σ = dens·q²·tau/mass. Here dens is the number of electrons per volume, mass the electron mass, −q the electron charge, kk the Boltzmann constant, Ts the temperature and TF the Fermi temperature (Fermi energy divided by kk). For the local Fermi function, en is the kinetic energy of an electron and xs the position; the chemical potential is a1 + b1·xs and the temperature c1 + d1·xs.
-/

open Real

namespace HeatConductionAndTheLorenzNumber

/-- For linear profiles of chemical potential and temperature, the position derivative of the local Fermi function equals its negative energy derivative times a bracket. The bracket is the gradient of the chemical potential plus the temperature gradient times (energy − chemical potential)/temperature. -/
theorem fermi_function_position_derivative (kk en a1 b1 c1 d1 xs : ℝ) (hkk : 0 < kk) (hen : 0 < en) (ha1 : 0 < a1) (hb1 : 0 < b1)
    (hc1 : 0 < c1) (hd1 : 0 < d1) (hxs : 0 < xs) :
    deriv (fun xs ↦ 1 / (exp ((en - a1 - b1 * xs) / (kk * (c1 + d1 * xs))) + 1)) xs = (-deriv (fun en ↦ 1 / (exp ((en - a1 - b1 * xs) / (kk * (c1 + d1 * xs))) + 1)) en) * (b1 + (en - a1 - b1 * xs) * d1 / (c1 + d1 * xs)) := by
  have hder1 : HasDerivAt (fun xs ↦ 1 / (exp ((en - a1 - b1 * xs) / (kk * (c1 + d1 * xs))) + 1)) _ xs :=
    (hasDerivAt_const _ 1).fun_div (((((hasDerivAt_id' _).const_mul b1).const_sub (en - a1)).fun_div ((((hasDerivAt_id' _).const_mul d1).const_add c1).const_mul kk) (by positivity)).exp.add_const 1) (by positivity)
  have hder2 : HasDerivAt (fun en ↦ 1 / (exp ((en - a1 - b1 * xs) / (kk * (c1 + d1 * xs))) + 1)) _ en :=
    (hasDerivAt_const _ 1).fun_div (((((hasDerivAt_id' _).sub_const a1).sub_const (b1 * xs)).div_const (kk * (c1 + d1 * xs))).exp.add_const 1) (by positivity)
  rw [hder1.deriv, hder2.deriv]
  field_simp
  ring

/-- With the classical heat capacity (3/2)·dens·kk and mean-square speed 3·kk·Ts/mass, the kinetic formula and the Drude conductivity give the Lorenz number (3/2)·(kk/q)². -/
theorem lorenz_number_classical_entries (tau kk q mass dens Ts : ℝ) (htau : 0 < tau) (hkk : 0 < kk) (hq : 0 < q)
    (hmass : 0 < mass) (hdens : 0 < dens) (hTs : 0 < Ts) :
    1 / 3 * (3 / 2 * dens * kk) * (3 * kk * Ts / mass) * tau / (dens * q ^ 2 * tau / mass * Ts) = 3 / 2 * (kk / q) ^ 2 := by
  field_simp

/-- With the degenerate heat capacity (π²/2)·dens·kk·Ts/TF and squared Fermi speed 2·kk·TF/mass, the kinetic formula and the Drude conductivity give the Lorenz number (π²/3)·(kk/q)². -/
theorem lorenz_number_degenerate_entries (tau kk q mass dens Ts TF : ℝ) (htau : 0 < tau) (hkk : 0 < kk) (hq : 0 < q)
    (hmass : 0 < mass) (hdens : 0 < dens) (hTs : 0 < Ts) (hTF : 0 < TF) :
    1 / 3 * (π ^ 2 / 2 * dens * kk * Ts / TF) * (2 * kk * TF / mass) * tau / (dens * q ^ 2 * tau / mass * Ts) = π ^ 2 / 3 * (kk / q) ^ 2 := by
  field_simp

end HeatConductionAndTheLorenzNumber
